import Mathlib

/-!
# Salt diffusivity and cation flux in a binary electrolyte

A fully dissociated binary salt forms a dilute, isothermal, electroneutral solution whose ions obey the Nernst–Planck law with constant diffusivities. The cation has charge number p > 0 and diffusivity a; the anion has charge number zm = −q < 0 and diffusivity b. The salt diffusivity is Ds = (p − zm)ab/(pa − zm·b), and the cation transference number is t₊ = pa/(pa − zm·b).

In a steady, stagnant film at the limiting current, the salt concentration is cl = y·x, where x is the distance from the planar cathode and y is the concentration slope. The anion does not react, so its flux vanishes. This fixes fl = (F/RT)·dφ/dx as −(d ln cl/dx)/zm, which is taken as a premise. Here φ is the electric potential, F the Faraday constant, R the gas constant and T the temperature.
-/

open Real

namespace SaltDiffusivityAndCationFluxIn

/-- The salt diffusivity is the weighted harmonic mean of the cation and anion diffusivities, each weighted by the magnitude of the other ion's charge number. -/
theorem salt_diffusivity_eq_weighted_harmonic_mean (p q a b zm Ds : ℝ) (hp : 0 < p) (hq : 0 < q) (ha : 0 < a) (hb : 0 < b)
    (hne : p * a - zm * b ≠ 0) (ezm : zm = -q)
    (eDs : Ds = (p - zm) * a * b / (p * a - zm * b)) :
    Ds = (q + p) / (q / a + p / b) := by
  subst eDs ezm
  grind

/-- For the linear concentration profile and the potential gradient at which the anion flux vanishes, the cation's diffusion term a·dcl/dx and migration term p·a·cl·fl add up to Ds·(dcl/dx)/(1 − t₊). This sum is the cation flux toward the cathode divided by the number of cations per formula unit. -/
theorem cation_diffusion_plus_migration_in_linear_film (x p q a b y zm Ds cl fl : ℝ) (hx : 0 < x) (hp : 0 < p) (hq : 0 < q) (ha : 0 < a)
    (hb : 0 < b) (hy : 0 < y) (hne : p * a - zm * b ≠ 0) (hne1 : zm ≠ 0)
    (hne2 : 1 - p * a / (p * a - zm * b) ≠ 0) (ezm : zm = -q)
    (eDs : Ds = (p - zm) * a * b / (p * a - zm * b)) (ecl : cl = y * x)
    (efl : fl = (-deriv (fun x ↦ log (y * x)) x) / zm) :
    a * deriv (fun x ↦ y * x) x + p * a * cl * fl = Ds * deriv (fun x ↦ y * x) x / (1 - p * a / (p * a - zm * b)) := by
  subst efl ecl eDs ezm
  have hder1 : HasDerivAt (fun x ↦ y * x) _ x :=
    (hasDerivAt_id' _).const_mul y
  have hder2 : HasDerivAt (fun x ↦ log (y * x)) _ x :=
    ((hasDerivAt_id' _).const_mul y).log (by positivity)
  rw [hder1.deriv, hder2.deriv]
  grind

end SaltDiffusivityAndCationFluxIn
